import Mathlib

/-!
# Escape probability of a DRAM row under uniform and biased slot sampling

In each interval, a DRAM sampler draws one of m activation slots, independently of other intervals. A watched row, activated on a schedule fixed in advance, is caught if the drawn slot holds one of its activations; otherwise it escapes. For a uniform draw, a row occupying a slots escapes that interval with probability 1 − a/m, and the probabilities of different intervals multiply. The symbols a and b are the numbers of activations in two groups. For a biased draw, the least-drawn slot has probability (1 − x)/m, so x is its relative deficit from the uniform value 1/m. The theorems are algebraic identities for these escape probabilities, with m, a, b and x treated as real numbers.
-/

open Real

namespace EscapeProbabilityOfADramRow

/-- For positive a, b and m, the uniform-draw escape probability (1 − a/m)(1 − b/m) for two groups of activations in separate intervals, minus the escape probability 1 − (a + b)/m for both in one interval, equals ab/m². -/
theorem escape_gain_from_splitting_activations (a b m : ℝ) (ha : 0 < a) (hb : 0 < b) (hm : 0 < m) :
    (1 - a / m) * (1 - b / m) - (1 - (a + b) / m) = a * b / m ^ 2 := by
  ring

/-- For a deficit x > 0 and positive m ≠ 1, the escape probability 1 − (1 − x)/m of one activation in the least-drawn slot equals the uniform-draw value 1 − 1/m times the factor 1 + x/(m − 1). -/
theorem biased_escape_eq_uniform_escape_times_bias_factor (m x : ℝ) (hm : 0 < m) (hx : 0 < x) (hne : m - 1 ≠ 0) :
    1 - (1 - x) / m = (1 - 1 / m) * (1 + x / (m - 1)) := by
  field_simp
  ring

end EscapeProbabilityOfADramRow
